import Mathlib

/-!
# Absorption at dipole-forbidden and allowed direct gaps: prefactor, slopes and apparent gap

Weak light excites independent electrons from a full to an empty band across a direct gap. The bands are isotropic and parabolic, the refractive index is constant, and Fermi's golden rule applies. G is the gap energy and D the photon energy minus G. The absorption coefficient α is taken proportional to D^(3/2)/(G + D) for a forbidden edge (momentum matrix element linear in wave vector) and to √D/(G + D) for an allowed edge (constant matrix element).

In SI units, A is the vector potential's amplitude, w the angular frequency, ep the vacuum permittivity, cc the vacuum speed of light, n1 the refractive index, qq the elementary charge, mm the free-electron mass and hb the reduced Planck constant. The transition rate per volume is (2π/hb)(qq·A/(2·mm))² times J, the joint density of states weighted by the squared momentum matrix element along the polarisation. The time-averaged intensity is n1·ep·cc·w²·A²/2.
-/

open Real

namespace AbsorptionAtDipoleForbiddenAndAllowed

/-- The photon energy times the golden-rule factor (2π/hb)(qq·A/(2·mm))², divided by the time-averaged intensity, equals π·qq²/(n1·ep·cc·mm²·w). This factor, which multiplies J in the absorption coefficient, does not contain the amplitude A. -/
theorem absorption_prefactor_independent_of_amplitude (A w ep cc n1 qq mm hb : ℝ) (hA : 0 < A) (hw : 0 < w) (hep : 0 < ep) (hcc : 0 < cc)
    (hn1 : 0 < n1) (hqq : 0 < qq) (hmm : 0 < mm) (hhb : 0 < hb) :
    hb * w * (2 * π / hb) * (qq * A / (2 * mm)) ^ 2 / (n1 * ep * cc * w ^ 2 * A ^ 2 / 2) = π * qq ^ 2 / (n1 * ep * cc * mm ^ 2 * w) := by
  field_simp

/-- Above the gap, the forbidden-edge shape D^(3/2)/(G + D) has the derivative √D·(3G + D)/(2(G + D)²) with respect to D at fixed G. -/
theorem forbidden_edge_shape_slope (D G : ℝ) (hD : 0 < D) (hG : 0 < G) :
    deriv (fun D ↦ (√D) ^ 3 / (G + D)) D = √D * (3 * G + D) / (2 * (G + D) ^ 2) := by
  have hder : HasDerivAt (fun D ↦ (√D) ^ 3 / (G + D)) _ D :=
    (((hasDerivAt_id' _).sqrt (by positivity)).fun_pow 3).fun_div ((hasDerivAt_id' _).const_add G) (by positivity)
  rw [hder.deriv]
  grind

/-- Above the gap, the allowed-edge shape √D/(G + D) has the derivative (G − D)/(2√D·(G + D)²) with respect to D at fixed G. -/
theorem allowed_edge_shape_slope (D G : ℝ) (hD : 0 < D) (hG : 0 < G) :
    deriv (fun D ↦ √D / (G + D)) D = (G - D) / (2 * √D * (G + D) ^ 2) := by
  have hder : HasDerivAt (fun D ↦ √D / (G + D)) _ D :=
    ((hasDerivAt_id' _).sqrt (by positivity)).fun_div ((hasDerivAt_id' _).const_add G) (by positivity)
  rw [hder.deriv]
  field_simp
  rw [Real.sq_sqrt (by positivity)]
  ring

/-- The tangent to the curve D³, the shape of (α·hb·w)² for a forbidden edge, drawn at a point D > 0 with nonzero slope, reaches zero at 2D/3 above the gap. -/
theorem tangent_to_cubic_reaches_zero_at_two_thirds (D : ℝ) (hD : 0 < D) (hne : deriv (fun D ↦ D ^ 3) D ≠ 0) :
    D - D ^ 3 / deriv (fun D ↦ D ^ 3) D = 2 * D / 3 := by
  have hder : HasDerivAt (fun D ↦ D ^ 3) _ D :=
    (hasDerivAt_id' _).fun_pow 3
  rw [hder.deriv]
  field_simp
  ring

end AbsorptionAtDipoleForbiddenAndAllowed
